import Mathlib

/-!
# Resistivity saturation in a film with two parallel branches

A film's resistivity is modelled as two branches in parallel: ρ = ri·rs/(ri + rs). Here ri is the resistivity of the ideal branch and rs the saturation resistivity. The ideal branch is a sum, ri = r0 + k·rp, where r0 is the defect part, rp is the phonon part at a reference phonon strength, and k is a factor scaling that strength. Neither r0 nor rs depends on the temperature T. Defects change r0 alone, and d is the resistivity they add to it. All these quantities are positive.

By the chain rule, the temperature slope dρ/dT equals drp/dT times the slope factor k·rs²/(r0 + k·rp + rs)². At fixed temperature, drp/dT is independent of r0, rs and k, so the slope and the slope factor have the same logarithmic derivatives with respect to these three. The symbol log is the natural logarithm.
-/

open Real

namespace ResistivitySaturationInAFilmWith

/-- The derivative of the film resistivity ρ with respect to the ideal-branch resistivity ri equals the saturation factor (1 − ρ/rs)². -/
theorem resistivity_deriv_ideal_branch_eq_saturation_factor (ri rs : ℝ) (hri : 0 < ri) (hrs : 0 < rs) :
    deriv (fun ri ↦ ri * rs / (ri + rs)) ri = (1 - ri * rs / (ri + rs) / rs) ^ 2 := by
  have hder : HasDerivAt (fun ri ↦ ri * rs / (ri + rs)) _ ri :=
    ((hasDerivAt_id' _).mul_const rs).fun_div ((hasDerivAt_id' _).add_const rs) (by positivity)
  rw [hder.deriv]
  field_simp
  ring

/-- The derivative of the logarithm of the slope factor with respect to the defect resistivity r0 is −2/(ri + rs), where ri = r0 + k·rp. -/
theorem log_slope_factor_deriv_defect_resistivity (rs r0 rp k : ℝ) (hrs : 0 < rs) (hr0 : 0 < r0) (hrp : 0 < rp) (hk : 0 < k) :
    deriv (fun r0 ↦ log (k * rs ^ 2 / (r0 + k * rp + rs) ^ 2)) r0 = (-2) / (r0 + k * rp + rs) := by
  have hder : HasDerivAt (fun r0 ↦ log (k * rs ^ 2 / (r0 + k * rp + rs) ^ 2)) _ r0 :=
    ((hasDerivAt_const _ (k * rs ^ 2)).fun_div ((((hasDerivAt_id' _).add_const (k * rp)).add_const rs).fun_pow 2) (by positivity)).log (by positivity)
  rw [hder.deriv]
  field_simp
  ring

/-- The saturation resistivity rs times the derivative of the logarithm of the slope factor with respect to rs equals 2·ri/(ri + rs), where ri = r0 + k·rp. -/
theorem slope_factor_log_sensitivity_to_saturation_resistivity (rs r0 rp k : ℝ) (hrs : 0 < rs) (hr0 : 0 < r0) (hrp : 0 < rp) (hk : 0 < k) :
    rs * deriv (fun rs ↦ log (k * rs ^ 2 / (r0 + k * rp + rs) ^ 2)) rs = 2 * (r0 + k * rp) / (r0 + k * rp + rs) := by
  have hder : HasDerivAt (fun rs ↦ log (k * rs ^ 2 / (r0 + k * rp + rs) ^ 2)) _ rs :=
    ((((hasDerivAt_id' _).fun_pow 2).const_mul k).fun_div (((hasDerivAt_id' _).const_add (r0 + k * rp)).fun_pow 2) (by positivity)).log (by positivity)
  rw [hder.deriv]
  field_simp
  ring

/-- The phonon strength factor k times the derivative of the logarithm of the slope factor with respect to k equals 1 − 2·k·rp/(ri + rs), where ri = r0 + k·rp. -/
theorem slope_factor_log_sensitivity_to_phonon_strength (rs r0 rp k : ℝ) (hrs : 0 < rs) (hr0 : 0 < r0) (hrp : 0 < rp) (hk : 0 < k) :
    k * deriv (fun k ↦ log (k * rs ^ 2 / (r0 + k * rp + rs) ^ 2)) k = 1 - 2 * k * rp / (r0 + k * rp + rs) := by
  have hder : HasDerivAt (fun k ↦ log (k * rs ^ 2 / (r0 + k * rp + rs) ^ 2)) _ k :=
    (((hasDerivAt_id' _).mul_const (rs ^ 2)).fun_div (((((hasDerivAt_id' _).mul_const rp).const_add r0).add_const rs).fun_pow 2) (by positivity)).log (by positivity)
  rw [hder.deriv]
  field_simp
  ring

/-- The derivative of the logarithm of the film resistivity with respect to the ideal-branch resistivity ri is rs/((ri + rs)·ri). -/
theorem log_resistivity_deriv_ideal_branch (ri rs : ℝ) (hri : 0 < ri) (hrs : 0 < rs) :
    deriv (fun ri ↦ log (ri * rs / (ri + rs))) ri = rs / ((ri + rs) * ri) := by
  have hder : HasDerivAt (fun ri ↦ log (ri * rs / (ri + rs))) _ ri :=
    (((hasDerivAt_id' _).mul_const rs).fun_div ((hasDerivAt_id' _).add_const rs) (by positivity)).log (by positivity)
  rw [hder.deriv]
  field_simp
  ring

/-- Adding a defect resistivity d to the ideal branch raises the film resistivity by rs²·d/((ri + rs)·(ri + d + rs)). -/
theorem resistivity_increase_from_added_defects (ri rs d : ℝ) (hri : 0 < ri) (hrs : 0 < rs) (hd : 0 < d) :
    (ri + d) * rs / (ri + d + rs) - ri * rs / (ri + rs) = rs ^ 2 * d / ((ri + rs) * (ri + d + rs)) := by
  field_simp
  ring

end ResistivitySaturationInAFilmWith
